import Mathlib

/-!
# Wafer coverage from a sealed dose of trimethylaluminium

N₀ trimethylaluminium molecules are sealed in a volume V with a wafer of area A bearing σ empty sites per unit area. The gas is ideal, well mixed and isothermal, with mean speed v̄; walls and products are inert. A molecule striking the wafer sticks with probability s(1−θ), s constant, and irreversibly fills one site. Here θ (theta) is the coverage, r = N₀/(σA) the number of molecules dosed per site, and x = t/τ the reduced time, with τ = 4V/(sv̄A). The impingement flux and conservation of molecules give the rate equation dθ/dx = (r−θ)(1−θ). The time to reach an attainable target coverage, in units of τ/r, is the integral of 1/((1−u/w)(1−u)) over the coverage u from 0 to the target, where w stands for r.
-/

open Real

namespace WaferCoverageFromASealedDose

/-- For x > 0 and r > 0, the coverage θ = r(exp((r−1)x) − 1)/(r·exp((r−1)x) − 1) satisfies dθ/dx = (r−θ)(1−θ) wherever its denominator is nonzero. -/
theorem coverage_satisfies_rate_equation (x r theta : ℝ) (hx : 0 < x) (hr : 0 < r) (hne : r * exp ((r - 1) * x) - 1 ≠ 0)
    (etheta : theta = r * (exp ((r - 1) * x) - 1) / (r * exp ((r - 1) * x) - 1)) :
    deriv (fun x ↦ r * (exp ((r - 1) * x) - 1) / (r * exp ((r - 1) * x) - 1)) x = (r - theta) * (1 - theta) := by
  subst etheta
  have hder : HasDerivAt (fun x ↦ r * (exp ((r - 1) * x) - 1) / (r * exp ((r - 1) * x) - 1)) _ x :=
    ((((hasDerivAt_id' _).const_mul (r - 1)).exp.sub_const 1).const_mul r).fun_div ((((hasDerivAt_id' _).const_mul (r - 1)).exp.const_mul r).sub_const 1) hne
  rw [hder.deriv]
  field_simp
  ring

/-- For positive r ≠ 1, the coverage r(exp((r−1)x) − 1)/(r·exp((r−1)x) − 1) is zero at x = 0. -/
theorem coverage_is_initially_zero (r : ℝ) (hr : 0 < r) (hne : r * exp ((r - 1) * 0) - 1 ≠ 0) :
    r * (exp ((r - 1) * 0) - 1) / (r * exp ((r - 1) * 0) - 1) = 0 := by
  norm_num

/-- For x > 0, the coverage θ = x/(1+x) satisfies dθ/dx = (1−θ)², the rate equation for a dose of one molecule per site. -/
theorem coverage_satisfies_rate_equation_at_one_molecule_per_site (x : ℝ) (hx : 0 < x) :
    deriv (fun x ↦ x / (1 + x)) x = (1 - x / (1 + x)) ^ 2 := by
  have hder : HasDerivAt (fun x ↦ x / (1 + x)) _ x :=
    (hasDerivAt_id' _).fun_div ((hasDerivAt_id' _).const_add 1) (by positivity)
  rw [hder.deriv]
  field_simp
  ring

/-- At a fixed positive coverage u different from 1 and from w, the integrand 1/((1−u/w)(1−u)) of the time to reach a target coverage has derivative −u/((w−u)²(1−u)) with respect to the number of molecules per site w > 0. -/
theorem derivative_of_time_integrand_in_molecules_per_site (u w : ℝ) (hu : 0 < u) (hw : 0 < w) (hne : (1 - u / w) * (1 - u) ≠ 0)
    (hne1 : (w - u) ^ 2 * (1 - u) ≠ 0) :
    deriv (fun w ↦ 1 / ((1 - u / w) * (1 - u))) w = (-u) / ((w - u) ^ 2 * (1 - u)) := by
  have hder : HasDerivAt (fun w ↦ 1 / ((1 - u / w) * (1 - u))) _ w :=
    (hasDerivAt_const _ 1).fun_div ((((hasDerivAt_const _ u).fun_div (hasDerivAt_id' _) (by positivity)).const_sub 1).mul_const (1 - u)) hne
  rw [hder.deriv]
  field_simp
  ring

end WaferCoverageFromASealedDose
